import Mathlib

/-!
# Solubility of an impurity in a semiconductor: slopes of the solidus and solvus

A solid semiconductor A with a little dissolved impurity B is in equilibrium with an ideal liquid of A and B or, below the eutectic temperature, with pure solid B. B obeys Henry's law in solid A, and the enthalpies are constant.

The variable is u = 1/T; um and ub are its values at the melting points of A and B. The enthalpies of fusion of A and B, divided by the gas constant R, are hm and hb; hs is the enthalpy of transfer of B from liquid to solid A, divided by R. The distribution coefficient is kk = kinf·exp(−hs·u).

Mole fractions of B are xlu in the liquid, xsu in solid A beside liquid, and solvus in solid A beside solid B. They neglect the effect of dissolved B on the chemical potential of solid A; xlfull is the liquid value including it, with a = exp(−hm·(u − um)).
-/

open Real

namespace SolubilityOfAnImpurityInA

/-- The derivative of the liquidus mole fraction of B with respect to 1/T is hm times the mole fraction of A in the liquid. -/
theorem liquidus_slope_in_inverse_temperature (hm u um xlu : ℝ) (hhm : 0 < hm) (hu : 0 < u) (hum : 0 < um)
    (exlu : xlu = 1 - exp ((-hm) * (u - um))) :
    deriv (fun u ↦ 1 - exp ((-hm) * (u - um))) u = hm * (1 - xlu) := by
  subst exlu
  have hder : HasDerivAt (fun u ↦ 1 - exp ((-hm) * (u - um))) _ u :=
    (((hasDerivAt_id' _).sub_const um).const_mul (-hm)).exp.const_sub 1
  rw [hder.deriv]
  ring

/-- The derivative of the solidus mole fraction of B with respect to 1/T, divided by that mole fraction, is −hs + hm·(1 − xlu)/xlu. -/
theorem solidus_relative_slope (hm hs u um kinf xlu xsu : ℝ) (hhm : 0 < hm) (hhs : 0 < hs) (hu : 0 < u) (hum : 0 < um)
    (hkinf : 0 < kinf) (hne : xsu ≠ 0) (hne1 : xlu ≠ 0)
    (exlu : xlu = 1 - exp ((-hm) * (u - um))) (exsu : xsu = kinf * exp ((-hs) * u) * xlu) :
    deriv (fun u ↦ kinf * exp ((-hs) * u) * (1 - exp ((-hm) * (u - um)))) u / xsu = (-hs) + hm * (1 - xlu) / xlu := by
  subst exsu exlu
  have hder : HasDerivAt (fun u ↦ kinf * exp ((-hs) * u) * (1 - exp ((-hm) * (u - um)))) _ u :=
    (((hasDerivAt_id' _).const_mul (-hs)).exp.const_mul kinf).fun_mul ((((hasDerivAt_id' _).sub_const um).const_mul (-hm)).exp.const_sub 1)
  rw [hder.deriv]
  grind

/-- The derivative with respect to 1/T of the relative slope of the solidus, −hs + hm·(1 − xlu)/xlu, is −hm²·(1 − xlu)/xlu². -/
theorem deriv_of_solidus_relative_slope (hm hs u um xlu : ℝ) (hhm : 0 < hm) (hhs : 0 < hs) (hu : 0 < u) (hum : 0 < um)
    (hne : 1 - exp ((-hm) * (u - um)) ≠ 0) (hne1 : xlu ^ 2 ≠ 0)
    (exlu : xlu = 1 - exp ((-hm) * (u - um))) :
    deriv (fun u ↦ (-hs) + hm * (1 - (1 - exp ((-hm) * (u - um)))) / (1 - exp ((-hm) * (u - um)))) u = (-hm ^ 2) * (1 - xlu) / xlu ^ 2 := by
  subst exlu
  have hder : HasDerivAt (fun u ↦ (-hs) + hm * (1 - (1 - exp ((-hm) * (u - um)))) / (1 - exp ((-hm) * (u - um)))) _ u :=
    (((((((hasDerivAt_id' _).sub_const um).const_mul (-hm)).exp.const_sub 1).const_sub 1).const_mul hm).fun_div ((((hasDerivAt_id' _).sub_const um).const_mul (-hm)).exp.const_sub 1) hne).const_add (-hs)
  rw [hder.deriv]
  ring

/-- For solid A in equilibrium with pure solid B, the derivative of the solubility of B with respect to 1/T, divided by the solubility, is −(hs + hb). -/
theorem solvus_relative_slope (hs hb u ub kinf solvus : ℝ) (hhs : 0 < hs) (hhb : 0 < hb) (hu : 0 < u) (hub : 0 < ub)
    (hkinf : 0 < kinf) (esolvus : solvus = kinf * exp ((-hs) * u) * exp ((-hb) * (u - ub))) :
    deriv (fun u ↦ kinf * exp ((-hs) * u) * exp ((-hb) * (u - ub))) u / solvus = -(hs + hb) := by
  subst esolvus
  have hder : HasDerivAt (fun u ↦ kinf * exp ((-hs) * u) * exp ((-hb) * (u - ub))) _ u :=
    (((hasDerivAt_id' _).const_mul (-hs)).exp.const_mul kinf).fun_mul (((hasDerivAt_id' _).sub_const ub).const_mul (-hb)).exp
  rw [hder.deriv]
  field_simp
  ring

/-- The relative difference between the full solidus kk·xlfull and the approximate solidus kk·(1 − a), taken with respect to the approximate one, is a·kk/(1 − a·kk). -/
theorem relative_correction_of_solidus (a kk xlfull : ℝ) (ha : 0 < a) (hkk : 0 < kk) (hne : 1 - a * kk ≠ 0)
    (hne1 : kk * (1 - a) ≠ 0) (exlfull : xlfull = (1 - a) / (1 - a * kk)) :
    kk * xlfull / (kk * (1 - a)) - 1 = a * kk / (1 - a * kk) := by
  subst exlfull
  grind

end SolubilityOfAnImpurityInA
